import Mathlib

/-!
# Recombination yield of spin pairs under microwave-driven spin flips

Pairs of unpaired electrons at neighbouring interface defects of a transistor form at a fixed rate, with all four spin states equally likely. A pair recombines only through the spin singlet, at rate r in that state, and dissociates from any spin state at rate d. There is no spin relaxation and no coupling between the two spins, and singlet and triplet T₀ are fully mixed, so antiparallel pairs recombine at r/2 and parallel pairs not at all. Microwaves flip the first spin of each pair at rate w in each direction. Yw is the steady-state yield at flip rate w, that is, the fraction of formed pairs that recombine. The rate equations for parallel and antiparallel pairs give Yw = r(d + 2w)/[2d(r + 2d) + 2w(r + 4d)], which is the starting point here.
-/

open Real

namespace RecombinationYieldOfSpinPairsUnder

/-- At zero flip rate, the yield formula reduces to r/[2(r + 2d)]. -/
theorem yield_without_microwaves (r d : ℝ) (hr : 0 < r) (hd : 0 < d) (hne : 2 * d * (r + 2 * d) + 2 * 0 * (r + 4 * d) ≠ 0) :
    r * (d + 2 * 0) / (2 * d * (r + 2 * d) + 2 * 0 * (r + 4 * d)) = r / (2 * (r + 2 * d)) := by
  field_simp
  ring

/-- The relative increase of the yield at flip rate w over the yield without microwaves is r/(r + 4d) times w/(w + w½), where w½ = d(r + 2d)/(r + 4d). -/
theorem relative_yield_increase_at_flip_rate (r d w Yw : ℝ) (hr : 0 < r) (hd : 0 < d) (hw : 0 < w)
    (hne : r * (d + 2 * 0) / (2 * d * (r + 2 * d) + 2 * 0 * (r + 4 * d)) ≠ 0)
    (hne1 : 2 * d * (r + 2 * d) + 2 * 0 * (r + 4 * d) ≠ 0)
    (eYw : Yw = r * (d + 2 * w) / (2 * d * (r + 2 * d) + 2 * w * (r + 4 * d))) :
    Yw / (r * (d + 2 * 0) / (2 * d * (r + 2 * d) + 2 * 0 * (r + 4 * d))) - 1 = r / (r + 4 * d) * w / (w + d * (r + 2 * d) / (r + 4 * d)) := by
  subst eYw
  field_simp
  ring

end RecombinationYieldOfSpinPairsUnder
